import Mathlib

/-!
# Strain shifts of the conduction valleys in a biaxially strained cubic layer

A cubic crystal layer, grown along a cube axis, has six conduction valleys on the cube axes, equivalent without strain. The in-plane strain is p and the normal strain is z, with tension positive. To first order, a valley shifts in energy by Ad·(2p + z) plus Au times the strain along its own axis; Ad and Au are deformation potentials. Without normal stress, z = −k·p, where k = 2·C12/C11 is formed from the elastic constants.

A one-dimensional model describes how strain of strength s moves a valley minimum. Its energy is al·s + b·s·q + g·q², where q is the wave number measured from the unstrained minimum, and al, b and g are the coefficients of s, s·q and q². The quantities al, b, g, s, Ad, Au, p, z and k are taken as positive wherever they appear as variables.
-/

open Real

namespace StrainShiftsOfTheConductionValleys

/-- The derivative of the model valley energy with respect to q is zero at q = −b·s/(2g). -/
theorem model_valley_energy_stationary_at_displaced_wave_number (al b g s : ℝ) (hal : 0 < al) (hb : 0 < b) (hg : 0 < g) (hs : 0 < s) :
    deriv (fun q ↦ al * s + b * s * q + g * q ^ 2) ((-b) * s / (2 * g)) = 0 := by
  have hder : HasDerivAt (fun q ↦ al * s + b * s * q + g * q ^ 2) _ ((-b) * s / (2 * g)) :=
    (((hasDerivAt_id' _).const_mul (b * s)).const_add (al * s)).fun_add (((hasDerivAt_id' _).fun_pow 2).const_mul g)
  rw [hder.deriv]
  grind

/-- At q = −b·s/(2g), the model valley energy equals al·s − b²·s²/(4g). -/
theorem model_valley_energy_at_displaced_wave_number (al b g s : ℝ) (hal : 0 < al) (hb : 0 < b) (hg : 0 < g) (hs : 0 < s) :
    al * s + b * s * ((-b) * s / (2 * g)) + g * ((-b) * s / (2 * g)) ^ 2 = al * s - b ^ 2 * s ^ 2 / (4 * g) := by
  field_simp
  ring

/-- The mean of the strain shifts of the two growth-axis valleys and the four in-plane valleys is (Ad + Au/3)·(2p + z). -/
theorem mean_shift_of_six_valleys (Ad Au p z : ℝ) (hAd : 0 < Ad) (hAu : 0 < Au) (hp : 0 < p) (hz : 0 < z) :
    (2 * (Ad * (2 * p + z) + Au * z) + 4 * (Ad * (2 * p + z) + Au * p)) / 6 = (Ad + Au / 3) * (2 * p + z) := by
  ring

/-- The strain shift of a growth-axis valley equals the mean shift of the six valleys plus the signed deviation (2/3)·Au·(z − p). -/
theorem growth_axis_valley_shift_eq_mean_plus_deviation (Ad Au p z : ℝ) (hAd : 0 < Ad) (hAu : 0 < Au) (hp : 0 < p) (hz : 0 < z) :
    Ad * (2 * p + z) + Au * z = (Ad + Au / 3) * (2 * p + z) + 2 / 3 * Au * (z - p) := by
  ring

/-- For the normal strain −k·p, the mean shift of the six valleys and the signed deviation of the growth-axis valleys from it add up to p·(Ad·(2 − k) − Au·k). -/
theorem growth_axis_valley_shift_without_normal_stress (Ad Au p k : ℝ) (hAd : 0 < Ad) (hAu : 0 < Au) (hp : 0 < p) (hk : 0 < k) :
    (Ad + Au / 3) * (2 * p - k * p) + 2 / 3 * Au * ((-k) * p - p) = p * (Ad * (2 - k) - Au * k) := by
  ring

end StrainShiftsOfTheConductionValleys
